import Mathlib

/-!
# Angular identities for the pair energies of point dipoles and point quadrupoles

Two identical hard spheres carry central point dipoles or point linear quadrupoles. Their axes make polar angles th1 and th2 with the line of centres, and ph is the difference of their azimuths about that line. The cosine of the angle between the axes is cos th1 cos th2 + sin th1 sin th2 cos ph. At separation r, dipoles of moment μ have Coulomb energy μ²g/(4πε₀r³), where the angular factor g is that cosine minus 3 cos th1 cos th2.

For one quadrupolar molecule, y is the cosine of its polar angle, s = √(1 − y²) is the sine, and Pl = (3y² − 1)/2 is the second Legendre polynomial of y. The angular factor of the quadrupole energy is a weighted scalar product of two vectors (Pl, √3·s·y, (√3/2)·s²), one for each molecule.
-/

open Real

namespace AngularIdentitiesForThePairEnergies

/-- For positive angles th1, th2 and ph, the dipole angular factor, the cosine of the angle between the axes minus 3 cos th1 cos th2, equals sin th1 sin th2 cos ph − 2 cos th1 cos th2. -/
theorem dipole_angular_factor_in_polar_angles (th1 th2 ph : ℝ) (hth1 : 0 < th1) (hth2 : 0 < th2) (hph : 0 < ph) :
    cos th1 * cos th2 + sin th1 * sin th2 * cos ph - 3 * cos th1 * cos th2 = sin th1 * sin th2 * cos ph - 2 * cos th1 * cos th2 := by
  ring

/-- The squares of the three components Pl, √3·s·y and (√3/2)·s² of a molecule's quadrupole orientation vector, written with s² = 1 − y², sum to 1. -/
theorem quadrupole_orientation_vector_has_unit_length (y Pl : ℝ) (ePl : Pl = (3 * y ^ 2 - 1) / 2) :
    Pl ^ 2 + 3 * (1 - y ^ 2) * y ^ 2 + 3 / 4 * (1 - y ^ 2) ^ 2 = 1 := by
  subst ePl
  ring

end AngularIdentitiesForThePairEnergies
